import Mathlib

/-!
# Electron current through a metal–SiO₂–p-Si tunnel diode

In a forward-biased metal–SiO₂–p-Si diode, electrons tunnel through the oxide and diffuse in the neutral silicon base. The premises are Boltzmann statistics, full ionisation, low injection, a base much longer than the electron diffusion length Lₙ, and flat quasi-Fermi levels without recombination in the depletion layer.

Currents are per unit area, positive from silicon to metal. jb is the electron tunnel current from metal to silicon alone, without the return flow. ja = q·Dₙ·nᵢ²/(N_A·Lₙ) is the diffusion current scale, with electron diffusivity Dₙ, intrinsic density nᵢ and acceptor density N_A. w = qV/kT is the reduced bias, with V > 0 when the silicon is positive. uu = exp((E_Fn − E_Fp)/kT) contains the electron and hole quasi-Fermi levels at the silicon surface.
-/

open Real

namespace ElectronCurrentThroughAMetalSio

/-- If uu = (jb + ja)/(ja + jb·e^(−w)), the net electron tunnel current through the oxide equals the electron diffusion current in the base. -/
theorem net_tunnel_current_eq_diffusion_current (ja jb w uu : ℝ) (hja : 0 < ja) (hjb : 0 < jb) (hw : 0 < w)
    (euu : uu = (jb + ja) / (ja + jb * exp (-w))) :
    jb * (1 - uu * exp (-w)) = ja * (uu - 1) := by
  subst euu
  field_simp
  ring

/-- For the same value of uu, the electron diffusion current ja·(uu − 1) equals ja·(e^w − 1)/(1 + (ja/jb)·e^w). -/
theorem diffusion_current_eq_function_of_bias (ja jb w uu : ℝ) (hja : 0 < ja) (hjb : 0 < jb) (hw : 0 < w)
    (euu : uu = (jb + ja) / (ja + jb * exp (-w))) :
    ja * (uu - 1) = ja * (exp w - 1) / (1 + ja / jb * exp w) := by
  subst euu
  simp only [Real.exp_add, Real.exp_sub, Real.exp_neg]
  field_simp
  ring

end ElectronCurrentThroughAMetalSio
